import Mathlib

/-!
# Threshold-shift variance of a floating-gate cell in the linear-noise approximation

A floating-gate cell is modelled as two parallel-plate capacitors in series: tunnel oxide of thickness dd and control-gate dielectric of thickness DD. Both have area L² and permittivity εε₀, and KK = εε₀L². The gate voltage is UU, with the channel grounded and no built-in voltages. The floating gate holds nn electrons of charge −qq, each shifting the threshold by uu = qq·DD/KK.

Starting from an empty cell, electrons enter singly at random and none leaves. The entry rate is proportional to exp(−aa·nn), where aa = uu/ss and ss is the gate-voltage rise that multiplies the rate by e. In the linear-noise approximation (aa ≪ 1), the count's variance v and mean mm obey dv/dmm = 1 − 2·aa·v. The mean threshold shift is Sh = mm·uu, and the shift's variance is uu²·v.
-/

open Real

namespace ThresholdShiftVarianceOfAFloating

/-- With the field E = (UU − nn·qq·DD/KK)/(dd + DD) in the tunnel oxide and the field E + qq·nn/KK given by Gauss's law in the control-gate dielectric, the voltage drops across the two layers add up to the gate voltage UU. -/
theorem voltage_drops_sum_to_gate_voltage (DD dd UU qq KK nn : ℝ) (hDD : 0 < DD) (hdd : 0 < dd) (hUU : 0 < UU) (hqq : 0 < qq)
    (hKK : 0 < KK) :
    (UU - nn * qq * DD / KK) / (dd + DD) * dd + ((UU - nn * qq * DD / KK) / (dd + DD) + qq * nn / KK) * DD = UU := by
  field_simp
  ring

/-- The count variance v = [1 − exp(−2·aa·mm)]/(2·aa), as a function of the mean count mm, satisfies dv/dmm = 1 − 2·aa·v. -/
theorem count_variance_solves_linear_noise_equation (aa mm : ℝ) (haa : 0 < aa) (hmm : 0 < mm) :
    deriv (fun mm ↦ (1 - exp ((-2) * aa * mm)) / (2 * aa)) mm = 1 - 2 * aa * (1 - exp ((-2) * aa * mm)) / (2 * aa) := by
  have hder : HasDerivAt (fun mm ↦ (1 - exp ((-2) * aa * mm)) / (2 * aa)) _ mm :=
    (((hasDerivAt_id' _).const_mul ((-2) * aa)).exp.const_sub 1).div_const (2 * aa)
  rw [hder.deriv]
  field_simp
  ring

/-- With aa = uu/ss and mm = Sh/uu substituted into the linear-noise count variance v, the threshold-shift variance uu²·v equals (uu·ss/2)·[1 − exp(−2·Sh/ss)]. -/
theorem threshold_variance_in_terms_of_mean_shift (uu ss Sh : ℝ) (huu : 0 < uu) (hss : 0 < ss) (hSh : 0 < Sh) :
    uu ^ 2 * (1 - exp ((-2) * (uu / ss) * (Sh / uu))) / (2 * uu / ss) = uu * ss / 2 * (1 - exp ((-2) * Sh / ss)) := by
  field_simp

end ThresholdShiftVarianceOfAFloating
